import Mathlib

/-!
# Maxwell constraint counting in a covalent network and a silica-like film

In a three-dimensional covalent network, bond lengths and angles are constrained. An atom with r bonds owns r/2 stretching constraints and 2r − 3 bending constraints (none for r = 1), assuming its bonds are not collinear (r = 2) or coplanar (r ≥ 3). With n_c constraints per atom, the Maxwell count f_M = 1 − n_c/3 is a lower bound on the fraction of floppy modes, displacements that change no bond length or angle.

x1, x2 and x3 are the fractions of atoms with one, two and three bonds; the remainder have four. The mean coordination is ⟨r⟩ = x1 + 2·x2 + 3·x3 + 4(1 − x1 − x2 − x3).

In a model silica-like film, every bond joins four-fold silicon to two-fold oxygen or a one-fold terminal group, treated as one atom. Per silicon atom there are y terminal groups and (4 − y)/2 oxygen atoms.
-/

open Real

namespace MaxwellConstraintCountingInACovalent

/-- Summing the stretching and bending constraints of one-, two-, three- and four-fold atoms gives the Maxwell count f_M = 2 − 5⟨r⟩/6 − x1/3. -/
theorem maxwell_count_from_mean_coordination (x1 x2 x3 : ℝ) (hx1 : 0 < x1) (hx2 : 0 < x2) (hx3 : 0 < x3) :
    1 - (x1 / 2 + x2 * (1 + 1) + x3 * (3 / 2 + 3) + (1 - x1 - x2 - x3) * (2 + 5)) / 3 = 2 - 5 * (x1 + 2 * x2 + 3 * x3 + 4 * (1 - x1 - x2 - x3)) / 6 - x1 / 3 := by
  ring

/-- The Maxwell count 2 − 5⟨r⟩/6 − x1/3 is zero at the mean coordination ⟨r⟩ = 12/5 − 2·x1/5. -/
theorem maxwell_count_vanishes_at_threshold_coordination (x1 : ℝ) (hx1 : 0 < x1) :
    2 - 5 * (12 / 5 - 2 * x1 / 5) / 6 - x1 / 3 = 0 := by
  ring

/-- Inserting the film's mean coordination ⟨r⟩ = 16/(6 + y) and one-fold fraction x1 = 2y/(6 + y) into 2 − 5⟨r⟩/6 − x1/3 gives the Maxwell count 4(y − 1)/[3(6 + y)]. -/
theorem film_maxwell_count_from_mean_coordination (y : ℝ) (hy : 0 < y) :
    2 - 5 * (16 / (6 + y)) / 6 - 2 * y / (6 + y) / 3 = 4 * (y - 1) / (3 * (6 + y)) := by
  field_simp
  ring

/-- Per silicon atom, the film has 4 stretching constraints, 5 bending constraints at silicon and (4 − y)/2 at oxygen, shared among 1 + (4 − y)/2 + y atoms. This direct tally gives the Maxwell count 4(y − 1)/[3(6 + y)]. -/
theorem film_maxwell_count_from_direct_counting (y : ℝ) (hy : 0 < y) (hne : 3 * (1 + (4 - y) / 2 + y) ≠ 0) :
    1 - (4 + 5 + (4 - y) / 2) / (3 * (1 + (4 - y) / 2 + y)) = 4 * (y - 1) / (3 * (6 + y)) := by
  grind

end MaxwellConstraintCountingInACovalent
